import Mathlib

/-!
# Critical charge of a one-transistor DRAM cell with sense offset

A DRAM cell stores a one as the supply voltage vd on a capacitance cs whose other plate stays at potential vp. The bitline, with capacitance cb to ground, is precharged to vd/2 and floats. Capacitances are constant, and charge is conserved apart from a loss ql of positive charge. Once connected, cell and bitline settle at voltage vf. A one is read if the signal vf − vd/2 is at least vo. The critical charge, the largest tolerated loss, is Qc = cs·vd/2 − (cs + cb)·vo.

In the last theorem the bitline suddenly loses ql after settling. The access transistor is a constant resistance ra, ti is the time since the loss, and ts = ra·cs·cb/(cs + cb) is the time constant. The voltage changes from the settled state are yb for the bitline and xb for the storage node.
-/

open Real

namespace CriticalChargeOfAOneTransistor

/-- At the common voltage vf = vd/2 + (cs·vd/2 − ql)/(cs + cb), the storage node and the bitline together hold their initial charge minus the loss ql, for any positive plate potential vp. -/
theorem settled_voltage_satisfies_charge_balance (cs cb vd ql vp vf : ℝ) (hcs : 0 < cs) (hcb : 0 < cb) (hvd : 0 < vd) (hql : 0 < ql)
    (hvp : 0 < vp) (evf : vf = vd / 2 + (cs * vd / 2 - ql) / (cs + cb)) :
    cs * (vf - vp) + cb * vf = cs * (vd - vp) + cb * vd / 2 - ql := by
  subst evf
  field_simp
  ring

/-- When the loss equals the critical charge cs·vd/2 − (cs + cb)·vo, the settled bitline voltage exceeds vd/2 by exactly the required signal vo. -/
theorem signal_at_critical_loss_equals_required_signal (cs cb vd vo : ℝ) (hcs : 0 < cs) (hcb : 0 < cb) (hvd : 0 < vd) (hvo : 0 < vo) :
    vd / 2 + (cs * vd / 2 - (cs * vd / 2 - (cs + cb) * vo)) / (cs + cb) - vd / 2 = vo := by
  field_simp
  ring

/-- The derivative of the critical charge with respect to the required signal vo, with cs, cb and vd fixed, is −(cs + cb). -/
theorem critical_charge_deriv_required_signal (cs cb vd vo : ℝ) (hcs : 0 < cs) (hcb : 0 < cb) (hvd : 0 < vd) (hvo : 0 < vo) :
    deriv (fun vo ↦ cs * vd / 2 - (cs + cb) * vo) vo = -(cs + cb) := by
  have hder : HasDerivAt (fun vo ↦ cs * vd / 2 - (cs + cb) * vo) _ vo :=
    ((hasDerivAt_id' _).const_mul (cs + cb)).const_sub (cs * vd / 2)
  rw [hder.deriv]
  ring

/-- The derivative of the critical charge with respect to the bitline capacitance cb, with cs, vd and vo fixed, is −vo. -/
theorem critical_charge_deriv_bitline_capacitance (cs cb vd vo : ℝ) (hcs : 0 < cs) (hcb : 0 < cb) (hvd : 0 < vd) (hvo : 0 < vo) :
    deriv (fun cb ↦ cs * vd / 2 - (cs + cb) * vo) cb = -vo := by
  have hder : HasDerivAt (fun cb ↦ cs * vd / 2 - (cs + cb) * vo) _ cb :=
    (((hasDerivAt_id' _).const_add cs).mul_const vo).const_sub (cs * vd / 2)
  rw [hder.deriv]
  ring

/-- The derivative of the critical charge with respect to the storage capacitance cs, with cb, vd and vo fixed, is vd/2 − vo. -/
theorem critical_charge_deriv_storage_capacitance (cs cb vd vo : ℝ) (hcs : 0 < cs) (hcb : 0 < cb) (hvd : 0 < vd) (hvo : 0 < vo) :
    deriv (fun cs ↦ cs * vd / 2 - (cs + cb) * vo) cs = vd / 2 - vo := by
  have hder : HasDerivAt (fun cs ↦ cs * vd / 2 - (cs + cb) * vo) _ cs :=
    (((hasDerivAt_id' _).mul_const vd).div_const 2).fun_sub (((hasDerivAt_id' _).add_const cb).mul_const vo)
  rw [hder.deriv]
  ring

/-- The derivative of the critical charge with respect to the supply voltage vd, with cs, cb and vo fixed, is cs/2. -/
theorem critical_charge_deriv_supply_voltage (cs cb vd vo : ℝ) (hcs : 0 < cs) (hcb : 0 < cb) (hvd : 0 < vd) (hvo : 0 < vo) :
    deriv (fun vd ↦ cs * vd / 2 - (cs + cb) * vo) vd = cs / 2 := by
  have hder : HasDerivAt (fun vd ↦ cs * vd / 2 - (cs + cb) * vo) _ vd :=
    (((hasDerivAt_id' _).const_mul cs).div_const 2).sub_const ((cs + cb) * vo)
  rw [hder.deriv]
  ring

/-- For the voltage changes yb = −[ql/(cs + cb)]·[1 + (cs/cb)·exp(−ti/ts)] and xb = yb + (ql/cb)·exp(−ti/ts), cb times the derivative of yb with respect to ti equals the current (xb − yb)/ra from the storage node to the bitline. -/
theorem bitline_loss_transient_satisfies_bitline_current_equation (cs cb ql ra ti ts yb xb : ℝ) (hcs : 0 < cs) (hcb : 0 < cb) (hql : 0 < ql) (hra : 0 < ra)
    (hti : 0 < ti) (ets : ts = ra * cs * cb / (cs + cb))
    (eyb : yb = (-ql) / (cs + cb) * (1 + cs / cb * exp ((-ti) / ts)))
    (exb : xb = yb + ql / cb * exp ((-ti) / ts)) :
    cb * deriv (fun ti ↦ (-ql) / (cs + cb) * (1 + cs / cb * exp ((-ti) / (ra * cs * cb / (cs + cb))))) ti = (xb - yb) / ra := by
  subst exb eyb ets
  have hder : HasDerivAt (fun ti ↦ (-ql) / (cs + cb) * (1 + cs / cb * exp ((-ti) / (ra * cs * cb / (cs + cb))))) _ ti :=
    ((((hasDerivAt_id' _).fun_neg.div_const (ra * cs * cb / (cs + cb))).exp.const_mul (cs / cb)).const_add 1).const_mul ((-ql) / (cs + cb))
  rw [hder.deriv]
  field_simp
  ring

end CriticalChargeOfAOneTransistor
